import Mathlib

/-!
# Exchange-enhanced Pauli susceptibility in mean-field theory

Conduction electrons in a magnetic field B have spin moments ±μB along the field, and n₊ and n₋ are the densities of the two spin directions. An interaction energy density U n₊ n₋ with U > 0 is treated in mean field, and the response is taken to first order in B. The symbol kk is K = ∫ N(ε) (−∂f/∂ε) dε, with N the density of states per spin direction and volume and f the Fermi function; bb is the energy μB B. In the first theorem u is the product UK, so that u / kk is U. In the second, u is UK₀, where K₀ is the value of K at zero temperature, and x is the fractional reduction of K at temperature T, K = K₀(1 − x). The susceptibility χ is proportional to K/(1 − UK), with UK < 1.
-/

open Real

namespace ExchangeEnhancedPauliSusceptibilityInMean

/-- The density difference n₊ − n₋ = 2K μB B/(1 − UK) solves the mean-field equation n₊ − n₋ = 2K (μB B + U(n₊ − n₋)/2). -/
theorem enhanced_spin_imbalance_satisfies_mean_field_equation (kk bb u : ℝ) (hkk : 0 < kk) (hbb : 0 < bb) (hu : 0 < u) (hne : 1 - u ≠ 0) :
    2 * kk * (bb + u / kk * (2 * kk * bb / (1 - u)) / 2) = 2 * kk * bb / (1 - u) := by
  field_simp
  ring

/-- The derivative of the ratio χ(T)/χ(0) with respect to the fractional reduction x of K, taken at x = 0, is −1/(1 − UK₀). -/
theorem deriv_susceptibility_ratio_at_zero_reduction (u : ℝ) (hu : 0 < u) (hne : 1 - u * (1 - 0) ≠ 0) (hne1 : 1 - u ≠ 0) :
    deriv (fun x ↦ (1 - x) * (1 - u) / (1 - u * (1 - x))) 0 = (-1) / (1 - u) := by
  have hder : HasDerivAt (fun x ↦ (1 - x) * (1 - u) / (1 - u * (1 - x))) _ 0 :=
    (((hasDerivAt_id' _).const_sub 1).mul_const (1 - u)).fun_div ((((hasDerivAt_id' _).const_sub 1).const_mul u).const_sub 1) (by positivity)
  rw [hder.deriv]
  field_simp
  ring

end ExchangeEnhancedPauliSusceptibilityInMean
